import Mathlib

/-!
# Order of silicon growth from SiD₄ in D₂ carrier pressure

Silicon grows from SiD₄ in D₂ carrier gas of partial pressure p. Deuterium adsorbs as atoms on identical, independent sites, and SiD₄ needs two empty neighbouring sites.

In the first theorem, adsorbed deuterium is in equilibrium with the carrier and has coverage th. Here b = 1/(k_B·T), f is the silane flux onto the surface, and S = a·exp(−e0·b) is the incorporation probability on an empty pair, with activation energy e0. Kb = k·exp(q·b) is the adsorption equilibrium constant, with prefactor k and adsorption energy q per D₂ molecule.

In the second theorem, silane also delivers four deuterium atoms per molecule, and the steady coverage is g/(1 + g). Here k is the whole equilibrium constant and s = 2·S·f/(N·d), with N sites per area and D₂ desorption constant d. The growth rate is N·d/2 times s/(1 + g)².
-/

open Real

namespace OrderOfSiliconGrowthFromSid

/-- At fixed temperature and silane flux, the order of the growth rate in carrier pressure equals minus the deuterium coverage. -/
theorem carrier_pressure_order_eq_neg_coverage (b q e0 a k p f Kb th : ℝ) (hb : 0 < b) (hq : 0 < q) (he0 : 0 < e0) (ha : 0 < a)
    (hk : 0 < k) (hp : 0 < p) (hf : 0 < f) (eKb : Kb = k * exp (q * b))
    (eth : th = √(Kb * p) / (1 + √(Kb * p))) :
    p * deriv (fun p ↦ log (a * exp ((-e0) * b) * f / (1 + √(k * exp (q * b) * p)) ^ 2)) p = -th := by
  subst eth eKb
  have hder : HasDerivAt (fun p ↦ log (a * exp ((-e0) * b) * f / (1 + √(k * exp (q * b) * p)) ^ 2)) _ p :=
    ((hasDerivAt_const _ (a * exp ((-e0) * b) * f)).fun_div (((((hasDerivAt_id' _).const_mul (k * exp (q * b))).sqrt (by positivity)).const_add 1).fun_pow 2) (by positivity)).log (by positivity)
  rw [hder.deriv]
  field_simp
  rw [Real.sq_sqrt (by positivity)]
  ring

/-- When silane also supplies deuterium, the order of the growth rate in carrier pressure, at fixed temperature and silane flux, is minus the steady coverage times k·p/(k·p + s). -/
theorem carrier_pressure_order_with_deuterium_from_silane (k p s g : ℝ) (hk : 0 < k) (hp : 0 < p) (hs : 0 < s) (eg : g = √(k * p + s)) :
    p * deriv (fun p ↦ log (s / (1 + √(k * p + s)) ^ 2)) p = (-g) / (1 + g) * k * p / (k * p + s) := by
  subst eg
  have hder : HasDerivAt (fun p ↦ log (s / (1 + √(k * p + s)) ^ 2)) _ p :=
    ((hasDerivAt_const _ s).fun_div ((((((hasDerivAt_id' _).const_mul k).add_const s).sqrt (by positivity)).const_add 1).fun_pow 2) (by positivity)).log (by positivity)
  rw [hder.deriv]
  field_simp
  rw [Real.sq_sqrt (by positivity)]
  ring

end OrderOfSiliconGrowthFromSid
